import Mathlib

/-!
# Trap generation and dark currents in a photodiode

A reverse-biased photodiode has a neutral p-type absorber and a depletion slab. Carriers are generated through mid-gap traps that capture electrons and holes with the same coefficient; τ is the inverse of this coefficient times the trap density. The electron and hole densities are n and p, and v is the intrinsic carrier density. In the steady state a trap holds an electron with probability ft, and gen is the net generation rate per volume times τ. The absorber has thickness l, acceptor density d, n = 0 and p = d; the depletion slab has width w and n = p = 0. Currents are magnitudes per area, divided by q/τ with q the elementary charge: l·v²/(d + 2v) for the absorber, or l·v²/d when v ≪ d, and w·v/2 for the depletion slab. vx is the value of v at which the absorber current with 2v kept equals the depletion current.
-/

open Real

namespace TrapGenerationAndDarkCurrentsIn

/-- With the steady-state trap occupation ft, electron emission minus electron capture, times τ, equals gen. -/
theorem net_electron_emission_eq_generation (n p v ft gen : ℝ) (hn : 0 < n) (hp : 0 < p) (hv : 0 < v)
    (eft : ft = (n + v) / (n + p + 2 * v)) (egen : gen = (v ^ 2 - n * p) / (n + p + 2 * v)) :
    v * ft - n * (1 - ft) = gen := by
  subst egen eft
  field_simp
  ring

/-- With the same trap occupation ft, hole emission minus hole capture, times τ, also equals gen. -/
theorem net_hole_emission_eq_generation (n p v ft gen : ℝ) (hn : 0 < n) (hp : 0 < p) (hv : 0 < v)
    (eft : ft = (n + v) / (n + p + 2 * v)) (egen : gen = (v ^ 2 - n * p) / (n + p + 2 * v)) :
    v * (1 - ft) - p * ft = gen := by
  subst egen eft
  field_simp
  ring

/-- When the electron and hole densities are both zero, the expression for the net generation rate times τ reduces to half the intrinsic density. -/
theorem generation_without_free_carriers (v : ℝ) (hv : 0 < v) (hne : 0 + 0 + 2 * v ≠ 0) :
    (v ^ 2 - 0 * 0) / (0 + 0 + 2 * v) = v / 2 := by
  field_simp
  ring

/-- At the intrinsic density d·w/(2l), the absorber current in its v ≪ d form, divided by q/τ, is d·w²/(4l). -/
theorem diffusion_current_at_crossing (d l w : ℝ) (hd : 0 < d) (hl : 0 < l) (hw : 0 < w) :
    (d * w / (2 * l)) ^ 2 * l / d = d * w ^ 2 / (4 * l) := by
  field_simp
  ring

/-- At the intrinsic density vx = d·w/(2(l − w)), the absorber current with the term 2vx kept in its denominator equals the depletion current. -/
theorem absorber_eq_depletion_current_at_full_crossing (d l w vx : ℝ) (hd : 0 < d) (hl : 0 < l) (hw : 0 < w) (hne : 2 * (l - w) ≠ 0)
    (hne1 : d + 2 * vx ≠ 0) (evx : vx = d * w / (2 * (l - w))) :
    l * vx ^ 2 / (d + 2 * vx) = w * vx / 2 := by
  subst evx
  grind

end TrapGenerationAndDarkCurrentsIn
